import Mathlib

/-!
# Eigenvalues of the Gaussian's covariance in the ellipsoidal BGK model

In the ellipsoidal BGK model, the distribution of a monatomic gas relaxes towards a Gaussian with covariance Λ = (1 − b)θI + bP/ρ. Here b is a real parameter, I the unit tensor, P the pressure tensor, ρ the mass density, p = (tr P)/3 the pressure and θ = p/ρ. Along a principal axis of P, let x > 0 be the principal pressure divided by p. The corresponding eigenvalue of Λ, divided by θ, is then 1 + b(x − 1). The theorems take this expression as given and rewrite it algebraically. In both, xx is the ratio x. The model parameter b is called bb in the first theorem and lam in the second, where it is assumed positive.
-/

open Real

namespace EigenvaluesOfTheGaussianSCovariance

/-- For a positive pressure ratio x, the scaled covariance eigenvalue 1 + b(x − 1) equals the sum of 1 − b and 1 + 2b with the weights 1 − x/3 and x/3, respectively. -/
theorem covariance_eigenvalue_as_weighted_sum (bb xx : ℝ) (hxx : 0 < xx) :
    1 + bb * (xx - 1) = (1 - xx / 3) * (1 - bb) + xx / 3 * (1 + 2 * bb) := by
  ring

/-- For a positive model parameter b and a positive pressure ratio x, the scaled covariance eigenvalue 1 + b(x − 1) equals b(x − x*), where x* = 1 − 1/b. -/
theorem covariance_eigenvalue_factored_for_positive_parameter (lam xx : ℝ) (hlam : 0 < lam) (hxx : 0 < xx) :
    1 + lam * (xx - 1) = lam * (xx - (1 - 1 / lam)) := by
  field_simp
  ring

end EigenvaluesOfTheGaussianSCovariance
